import Mathlib

/-!
# Thermally activated relaxation of a site: rate equation and discrete attempts

An amorphous layer is modelled as a collection of sites that store heat. Each site relaxes once, irreversibly and independently of the others, over a fixed barrier E at constant temperature T. All sites share one attempt rate ν and start unrelaxed; k_B is Boltzmann's constant.

In the rate picture, t is the time, a = ν·exp(−E/(k_B·T)) is the rate constant, and 1 − exp(−a·t) is the relaxed fraction of the sites with barrier E.

In the attempt picture, each attempt succeeds independently with probability p = exp(−E/(k_B·T)), so 1 − (1 − p)⁵ is the probability that a site has relaxed after five attempts. For a flat barrier spectrum, dE = −k_B·T·dp/p makes the heat released after five attempts proportional to the integral of (1 − (1 − p)⁵)/p over p.
-/

open Real

namespace ThermallyActivatedRelaxationOfASite

/-- For a positive rate constant a and time t > 0, the time derivative of the relaxed fraction 1 − exp(−a·t) equals a times the fraction still unrelaxed. -/
theorem relaxed_fraction_obeys_first_order_rate_equation (t a : ℝ) (ht : 0 < t) (ha : 0 < a) :
    deriv (fun t ↦ 1 - exp ((-a) * t)) t = a * (1 - (1 - exp ((-a) * t))) := by
  have hder : HasDerivAt (fun t ↦ 1 - exp ((-a) * t)) _ t :=
    ((hasDerivAt_id' _).const_mul (-a)).exp.const_sub 1
  rw [hder.deriv]
  ring

/-- For p > 0, the probability of having relaxed after five attempts, divided by p, equals the geometric sum of the powers (1 − p)⁰ to (1 − p)⁴. -/
theorem five_attempt_heat_integrand_eq_geometric_sum (p : ℝ) (hp : 0 < p) :
    (1 - (1 - p) ^ 5) / p = 1 + (1 - p) + (1 - p) ^ 2 + (1 - p) ^ 3 + (1 - p) ^ 4 := by
  field_simp
  ring

end ThermallyActivatedRelaxationOfASite
